import Mathlib

/-!
# Average run length of a residual control chart after a sustained shift

A control chart plots the residuals of a first-order autoregressive process with known parameters, that is, each reading minus its forecast from the previous reading. It gives an alarm when a residual lies outside fixed limits. From some reading on, the process mean is shifted by a constant amount. The residuals are independent; p1 is the probability of an alarm on the first shifted reading, and p2 is the probability of an alarm on each later reading. Both are taken to be positive.

The run length counts the shifted readings up to and including the first alarm. Its mean, the average run length, enters the theorems as the expression 1 + (1 − p1)/p2. A chart with the same alarm probability on every reading has the mean run length 1/p1 if that probability is p1, and 1/p2 if it is p2.
-/

open Real

namespace AverageRunLengthOfAResidual

/-- The average run length minus 1/p2, the mean run length at constant alarm probability p2, equals −(p1 − p2)/p2. -/
theorem average_run_length_sub_run_length_at_constant_p2 (p1 p2 : ℝ) (hp1 : 0 < p1) (hp2 : 0 < p2) :
    1 + (1 - p1) / p2 - 1 / p2 = (-(p1 - p2)) / p2 := by
  field_simp
  ring

/-- The average run length minus 1/p1, the mean run length at constant alarm probability p1, equals 1 − p1 times the difference 1/p2 − 1/p1. -/
theorem average_run_length_sub_run_length_at_constant_p1 (p1 p2 : ℝ) (hp1 : 0 < p1) (hp2 : 0 < p2) :
    1 + (1 - p1) / p2 - 1 / p1 = (1 - p1) * (1 / p2 - 1 / p1) := by
  field_simp
  ring

end AverageRunLengthOfAResidual
